import Mathlib

/-!
# Free energy and elastic isotropy of the triangular phase-field crystal

A planar crystal has the Ramakrishnan–Yussouff free energy, with ideal-gas part truncated to n²/2 − n³/6 + n⁴/12, where n is the relative density deviation from a reference liquid; s = n − 1/2. The phase field, proportional to s, consists of its mean p0 and three cosine waves, each of amplitude 2φ, forming a triangular lattice.

At the preferred wave number, the dimensionless free energy per area relative to the uniform state is g = 3λφ² + 12·p0·φ³ + (45/2)φ⁴. Here λ = 3·p0² − ε, and ε is the phase-field crystal parameter. With Dd = √(15ε − 36·p0²), λ = (9·p0² − Dd²)/15, and g is stationary at φ = (−3·p0 ± Dd)/15.

Homogeneous strain is applied at fixed temperature and mean density. Its symmetric tensor u has components uxx, uyy and uxy (half the engineering shear strain); w is the dimensionless harmonic elastic energy per area.
-/

open Real

namespace FreeEnergyAndElasticIsotropyOf

/-- With n = 1/2 + s, the terms −n³/6 + n⁴/12 of the ideal-gas free energy equal −1/64 − s/12 − s²/8 + s⁴/12, which has no cubic term in s. -/
theorem density_shift_removes_cubic_term (s : ℝ) :
    (-(1 / 2 + s) ^ 3) / 6 + (1 / 2 + s) ^ 4 / 12 = (-1) / 64 - s / 12 - s ^ 2 / 8 + s ^ 4 / 12 := by
  ring

/-- For Dd > 0 and λ = (9·p0² − Dd²)/15, the free energy g of the triangular state at φ = (−3·p0 + Dd)/15 equals (3/2)φ³(−p0 − Dd). -/
theorem free_energy_at_stationary_amplitude (p0 Dd : ℝ) (hDd : 0 < Dd) :
    3 * (9 * p0 ^ 2 - Dd ^ 2) / 15 * (((-3) * p0 + Dd) / 15) ^ 2 + 12 * p0 * (((-3) * p0 + Dd) / 15) ^ 3 + 45 * (((-3) * p0 + Dd) / 15) ^ 4 / 2 = 3 / 2 * (((-3) * p0 + Dd) / 15) ^ 3 * ((-p0) - Dd) := by
  ring

/-- The harmonic elastic energy divided by φ², w/φ² = (9/2)(uxx² + uyy²) + 3·uxx·uyy + 6·uxy², equals the isotropic form (3/2)(tr u)² + 3 tr(u²). -/
theorem harmonic_elastic_energy_isotropic_form (uxx uxy uyy : ℝ) :
    9 / 2 * (uxx ^ 2 + uyy ^ 2) + 3 * uxx * uyy + 6 * uxy ^ 2 = 3 / 2 * (uxx + uyy) ^ 2 + 3 * (uxx ^ 2 + uyy ^ 2 + 2 * uxy ^ 2) := by
  ring

end FreeEnergyAndElasticIsotropyOf
